import Mathlib

/-!
# Logistic state of a Ta₂O₅ model cell with a Joglekar window

The resistance of a model Ta₂O₅ cell depends on a state x between 0 and 1, which is changed by the charge q passed through the cell. The state equation is dx/dq = f/Qs, where Qs > 0 is a constant with the unit of charge and f is the Joglekar window 1 − (2x−1)²ᵖ with a positive integer exponent p. For p = 1 the window equals 4x(1−x).

The charge passed since the start is qq, xq is the state at that charge, and od is the ratio x/(1−x) at zero charge. For an explicit integration step with p = 1, y is the state before the step and dl the charge of the step. In the window, u stands for 2x−1.
-/

open Real

namespace LogisticStateOfATaO

/-- The logistic state with starting ratio od has the derivative 4·xq·(1−xq)/Qs with respect to charge, as the state equation for p = 1 requires. -/
theorem logistic_state_satisfies_state_equation (od qq Qs xq : ℝ) (hod : 0 < od) (hqq : 0 < qq) (hQs : 0 < Qs)
    (exq : xq = od * exp (4 * qq / Qs) / (1 + od * exp (4 * qq / Qs))) :
    deriv (fun qq ↦ od * exp (4 * qq / Qs) / (1 + od * exp (4 * qq / Qs))) qq = 4 * xq * (1 - xq) / Qs := by
  subst exq
  have hder : HasDerivAt (fun qq ↦ od * exp (4 * qq / Qs) / (1 + od * exp (4 * qq / Qs))) _ qq :=
    ((((hasDerivAt_id' _).const_mul 4).div_const Qs).exp.const_mul od).fun_div (((((hasDerivAt_id' _).const_mul 4).div_const Qs).exp.const_mul od).const_add 1) (by positivity)
  rw [hder.deriv]
  field_simp

/-- After one explicit step of charge dl from the state y, the new state minus 1 equals (1−y) times (4·y·dl/Qs − 1). -/
theorem explicit_step_state_minus_one (Qs y dl : ℝ) (hQs : 0 < Qs) (hy : 0 < y) (hdl : 0 < dl) :
    y + 4 * y * (1 - y) * dl / Qs - 1 = (1 - y) * (4 * y * dl / Qs - 1) := by
  ring

/-- The Joglekar window of exponent 3, 1 − u⁶, is the window of exponent 1, 1 − u², times 1 + u² + u⁴. -/
theorem joglekar_window_exponent_three_factorization (u : ℝ) (hu : 0 < u) :
    (1 - u ^ 2) * (1 + u ^ 2 + u ^ 4) = 1 - u ^ 6 := by
  ring

end LogisticStateOfATaO
